import Mathlib

/-!
# Resistive heating of a metal line

A current heats a straight metal line of uniform temperature. The heat capacity per volume Cs is constant, and the resistivity rises linearly with temperature: r is its value at the starting temperature, and al is its temperature coefficient referred to that temperature. The time since the start of heating is t, and rise is the temperature minus the starting temperature.

No heat leaves the line in the first two theorems. The current density Jd is constant in the first. In the second, the electric field Ef along the line is constant, and yf is the resistivity divided by r.

In the third, Jd is again constant, but heat leaves at the rate r·Jd²·xl/2 per volume. Here xl is al times the temperature rise, and u = r·al·Jd²·t/Cs is the dimensionless time.
-/

open Real

namespace ResistiveHeatingOfAMetalLine

/-- At constant current density, the exponential temperature rise satisfies the energy balance without heat loss: the heat capacity per volume times the heating rate equals the resistivity at the temperature reached times the squared current density. -/
theorem exponential_rise_satisfies_energy_balance (Jd Cs r al t rise : ℝ) (hJd : 0 < Jd) (hCs : 0 < Cs) (hr : 0 < r) (hal : 0 < al)
    (ht : 0 < t) (erise : rise = (exp (r * al * Jd ^ 2 * t / Cs) - 1) / al) :
    Cs * deriv (fun t ↦ (exp (r * al * Jd ^ 2 * t / Cs) - 1) / al) t = r * (1 + al * rise) * Jd ^ 2 := by
  subst erise
  have hder : HasDerivAt (fun t ↦ (exp (r * al * Jd ^ 2 * t / Cs) - 1) / al) _ t :=
    ((((hasDerivAt_id' _).const_mul (r * al * Jd ^ 2)).div_const Cs).exp.sub_const 1).div_const al
  rw [hder.deriv]
  field_simp
  ring

/-- At constant electric field, the square-root law for the relative resistivity yf satisfies the energy balance without heat loss, with the time derivative al·Ef²/(Cs·r·yf). -/
theorem relative_resistivity_rate_at_constant_field (Cs r al t Ef yf : ℝ) (hCs : 0 < Cs) (hr : 0 < r) (hal : 0 < al) (ht : 0 < t)
    (hEf : 0 < Ef) (eyf : yf = √(1 + 2 * al * Ef ^ 2 * t / (Cs * r))) :
    deriv (fun t ↦ √(1 + 2 * al * Ef ^ 2 * t / (Cs * r))) t = al * Ef ^ 2 / (Cs * r * yf) := by
  subst eyf
  have hder : HasDerivAt (fun t ↦ √(1 + 2 * al * Ef ^ 2 * t / (Cs * r))) _ t :=
    ((((hasDerivAt_id' _).const_mul (2 * al * Ef ^ 2)).div_const (Cs * r)).const_add 1).sqrt (by positivity)
  rw [hder.deriv]
  ring

/-- The scaled temperature rise xl = 2·(exp(u/2) − 1) satisfies the energy balance with heat loss: its derivative with respect to u is the heating term 1 + xl minus the loss term xl/2. -/
theorem scaled_rise_satisfies_balance_with_linear_loss (u xl : ℝ) (hu : 0 < u) (exl : xl = 2 * (exp (u / 2) - 1)) :
    deriv (fun u ↦ 2 * (exp (u / 2) - 1)) u = 1 + xl - xl / 2 := by
  subst exl
  have hder : HasDerivAt (fun u ↦ 2 * (exp (u / 2) - 1)) _ u :=
    (((hasDerivAt_id' _).div_const 2).exp.sub_const 1).const_mul 2
  rw [hder.deriv]
  ring

end ResistiveHeatingOfAMetalLine
